import Mathlib

/-!
# Charging a row line through a transistor with bootstrapped or held gate

An n-channel transistor charges a row line of capacitance cl from 0 V after its drain steps to the clock level V_DD. Mobility μ and threshold V_T are constant, the gradual-channel approximation holds, and the current stays constant beyond pinch-off. The gate is precharged to V_DD − V_T, giving the initial overdrive u = V_DD − 2V_T. Also k = μ·C_ox·W/L, with oxide capacitance per area C_ox, channel width W and length L.

An ideal bootstrap keeps the overdrive at u. The drain-source voltage v is the row line's remaining error; for v ≤ u the current is k(uv − v²/2). vs is this error at time t after saturation ends.

With the gate held instead, vf is the row line voltage at time t after the clock step, and the saturation current is k(u − vf)²/2. log is the natural logarithm.
-/

open Real

namespace ChargingARowLineThroughA

/-- For positive u and v with v ≠ 2u, the derivative of log(v/(2u − v))/u with respect to v is 1/(uv − v²/2), the integrand of the settling time in the linear regime. -/
theorem settling_time_integrand_antiderivative (v u : ℝ) (hv : 0 < v) (hu : 0 < u) (hne : 2 * u - v ≠ 0) (hne1 : u * v - v ^ 2 / 2 ≠ 0) :
    deriv (fun v ↦ log (v / (2 * u - v)) / u) v = 1 / (u * v - v ^ 2 / 2) := by
  have hder : HasDerivAt (fun v ↦ log (v / (2 * u - v)) / u) _ v :=
    (((hasDerivAt_id' _).fun_div ((hasDerivAt_id' _).const_sub (2 * u)) hne).log (by positivity)).div_const u
  rw [hder.deriv]
  field_simp
  ring

/-- For positive u, k, cl and t, the error vs = 2u/(1 + exp(k·u·t/cl)) satisfies the linear-regime charging equation of the bootstrapped transistor, cl·dvs/dt = −k(u·vs − vs²/2). -/
theorem bootstrapped_error_solves_linear_regime_equation (u k cl t vs : ℝ) (hu : 0 < u) (hk : 0 < k) (hcl : 0 < cl) (ht : 0 < t)
    (evs : vs = 2 * u / (1 + exp (k * u * t / cl))) :
    cl * deriv (fun t ↦ 2 * u / (1 + exp (k * u * t / cl))) t = (-k) * (u * vs - vs ^ 2 / 2) := by
  subst evs
  have hder : HasDerivAt (fun t ↦ 2 * u / (1 + exp (k * u * t / cl))) _ t :=
    (hasDerivAt_const _ (2 * u)).fun_div ((((hasDerivAt_id' _).const_mul (k * u)).div_const cl).exp.const_add 1) (by positivity)
  rw [hder.deriv]
  field_simp
  ring

/-- For positive u, k, cl and t, the row line voltage vf = u − u/(1 + k·u·t/(2·cl)) satisfies the charging equation of the saturated transistor with its gate held, cl·dvf/dt = k(u − vf)²/2. -/
theorem held_gate_voltage_solves_saturation_equation (u k cl t vf : ℝ) (hu : 0 < u) (hk : 0 < k) (hcl : 0 < cl) (ht : 0 < t)
    (evf : vf = u - u / (1 + k * u * t / (2 * cl))) :
    cl * deriv (fun t ↦ u - u / (1 + k * u * t / (2 * cl))) t = k * (u - vf) ^ 2 / 2 := by
  subst evf
  have hder : HasDerivAt (fun t ↦ u - u / (1 + k * u * t / (2 * cl))) _ t :=
    ((hasDerivAt_const _ u).fun_div ((((hasDerivAt_id' _).const_mul (k * u)).div_const (2 * cl)).const_add 1) (by positivity)).const_sub u
  rw [hder.deriv]
  field_simp
  ring

end ChargingARowLineThroughA
